import Mathlib

/-!
# Chloride desorption and readsorption in a wafer rinse

A wafer carrying chloride is rinsed in a well-mixed bath of constant volume, with a constant flow of chloride-free water. Chloride desorbs from the wafer with rate constant k and can readsorb from the bath; both processes are linear. The rate constant for readsorption is a, the exposed wafer area times the adsorption velocity divided by the bath volume. The rate constant for outflow is q, the volume flow divided by the bath volume.

Amounts of chloride are given as fractions of the initial amount on the wafer. At time t, bh is the amount in the bath if the coverage of the wafer is held at its initial value and the bath starts clean. In the quasi-steady state, the bath holds k/(a + q) times the amount on the wafer.
-/

open Real

namespace ChlorideDesorptionAndReadsorptionInA

/-- In the quasi-steady state, desorption minus readsorption, per amount of chloride on the wafer, gives the net removal rate constant k/(1 + a/q). -/
theorem quasi_steady_net_removal_rate (k a q : ℝ) (hk : 0 < k) (ha : 0 < a) (hq : 0 < q) :
    k - a * k / (a + q) = k / (1 + a / q) := by
  field_simp
  ring

/-- With the coverage held at its initial value, the exponential filling curve of the bath satisfies the chloride balance. Its time derivative is the desorption k minus the loss (a + q)·bh to readsorption and outflow. -/
theorem bath_filling_satisfies_balance_at_fixed_coverage (k a q t bh : ℝ) (hk : 0 < k) (ha : 0 < a) (hq : 0 < q) (ht : 0 < t)
    (ebh : bh = k / (a + q) * (1 - exp ((-(a + q)) * t))) :
    deriv (fun t ↦ k / (a + q) * (1 - exp ((-(a + q)) * t))) t = k - (a + q) * bh := by
  subst ebh
  have hder : HasDerivAt (fun t ↦ k / (a + q) * (1 - exp ((-(a + q)) * t))) _ t :=
    (((hasDerivAt_id' _).const_mul (-(a + q))).exp.const_sub 1).const_mul (k / (a + q))
  rw [hder.deriv]
  field_simp
  ring

/-- If the rate constant for outflow is nine times that for readsorption, q = 9a, the quasi-steady removal rate constant kq/(a + q) is nine tenths of the desorption rate constant k. -/
theorem quasi_steady_rate_when_outflow_is_nine_times_readsorption (k a : ℝ) (hk : 0 < k) (ha : 0 < a) :
    k * (9 * a) / (a + 9 * a) = 9 * k / 10 := by
  field_simp
  ring

end ChlorideDesorptionAndReadsorptionInA
